import Mathlib

/-!
# Noise power delivered by a HEMT channel to a load conductance

A uniform stretch of an InGaAs high-electron-mobility transistor channel is held at a steady bias. For small signals at low frequency it is treated as a noise current source, of one-sided spectral density S_I, in parallel with a pure conductance. A load is coupled so that it leaves the bias unchanged.

In the theorems, ga is the channel's differential conductance dI/dV (the derivative of current with respect to voltage) and gl is the load conductance. Both are taken to be positive. In a frequency band Δf the load receives the noise power P = S_I · Δf · gl/(ga + gl)². The theorems concern the load factor gl/(ga + gl)², which is P/(S_I · Δf).
-/

open Real

namespace NoisePowerDeliveredByAHemt

/-- For positive channel conductance ga and load conductance gl, the derivative of the load factor gl/(ga + gl)² with respect to gl is (ga − gl)/(ga + gl)³. -/
theorem load_factor_derivative_wrt_load_conductance (ga gl : ℝ) (hga : 0 < ga) (hgl : 0 < gl) :
    deriv (fun gl ↦ gl / (ga + gl) ^ 2) gl = (ga - gl) / (ga + gl) ^ 3 := by
  have hder : HasDerivAt (fun gl ↦ gl / (ga + gl) ^ 2) _ gl :=
    (hasDerivAt_id' _).fun_div (((hasDerivAt_id' _).const_add ga).fun_pow 2) (by positivity)
  rw [hder.deriv]
  field_simp
  ring

/-- When the load conductance equals the positive channel conductance ga, the load factor equals 1/(4·ga). -/
theorem load_factor_at_matched_load (ga : ℝ) (hga : 0 < ga) :
    ga / (ga + ga) ^ 2 = 1 / (4 * ga) := by
  field_simp
  ring

end NoisePowerDeliveredByAHemt
